import Mathlib

/-!
# Conversion of dilute HCl in dry oxygen

Hydrogen chloride in dry oxygen reacts according to 4 HCl + O₂ ⇌ 2 H₂O + 2 Cl₂. The gas is an ideal mixture of these four species and exchanges no matter with its surroundings. One mole of feed contains x moles of HCl and 1 − x moles of O₂; s is 2x. The fraction of the supplied HCl that has been converted is a. The moles then present are nH of HCl, nO of O₂, nW of H₂O and nC of Cl₂, and nT stands for 1 − x·a/4.

Equilibrium is taken at fixed temperature and total pressure P, in the limit of small x, where the oxygen pressure equals P. There q = (K·P/p°)^(1/4), with K the equilibrium constant of the reaction as written and p° the standard pressure.
-/

open Real

namespace ConversionOfDiluteHclInDry

/-- At conversion a, the amounts of HCl, O₂, H₂O and Cl₂ from one mole of feed add up to 1 − x·a/4 moles. -/
theorem total_moles_at_conversion (a s x nC nH nO nT nW : ℝ) (ha : 0 < a) (hs : 0 < s) (ex : x = s / 2)
    (enC : nC = x * a / 2) (enH : nH = x * (1 - a)) (enO : nO = 1 - x - x * a / 4)
    (enT : nT = 1 - x * a / 4) (enW : nW = x * a / 2) :
    nH + nO + nW + nC = nT := by
  subst enW enT enO enH enC ex
  ring

/-- The converted fraction a = 2q/(1 + 2q) satisfies the equilibrium condition of the dilute limit, (a/(2(1 − a)))⁴ = q⁴. -/
theorem dilute_conversion_satisfies_equilibrium (q : ℝ) (hq : 0 < q) (hne : 2 * (1 - 2 * q / (1 + 2 * q)) ≠ 0) :
    (2 * q / (1 + 2 * q) / (2 * (1 - 2 * q / (1 + 2 * q)))) ^ 4 = q ^ 4 := by
  field_simp
  ring

end ConversionOfDiluteHclInDry
